import Mathlib

/-!
# Oxygen depletion along a boat of SiC wafers in an oxidation furnace

SiC wafers oxidise in a tube furnace, their boat extending along the axis from z=0 to z=ellx. The gas is steady and dilute in O₂, and oxide growth is proportional to the local O₂ number density C. Qx is the constant volume flow and Cx the feed's O₂ density, both at furnace temperature; ax is the oxidising area per tube length, Nx the O₂ molecules consumed per oxide volume, and Rx the face-averaged growth rate at density Cx. Cplug is C at z in plug flow without diffusion. Lx = Qx·Cx/(ax·Nx·Rx) is the depletion length.

Axial diffusion (coefficient D, open cross-section A) introduces the length lx = DA/Qx. The balance becomes lx·C″−C′−C/Lx = 0 (primes mean d/dz), with C−lx·C′ = Cx at z=0 and C′ = 0 at z=ellx. The positive and negative roots of lx·m²−m−1/Lx = 0 are mAx and mBx, respectively.
-/

open Real

namespace OxygenDepletionAlongABoatOf

/-- For z > 0, the profile C(z) = Cx·exp(−z/Lx), with Lx = Qx·Cx/(ax·Nx·Rx), satisfies the plug-flow oxygen balance Qx·dC/dz = −ax·Nx·Rx·C/Cx. -/
theorem plug_flow_profile_satisfies_oxygen_balance (z Qx Cx ax Nx Rx Cplug : ℝ) (hz : 0 < z) (hQx : 0 < Qx) (hCx : 0 < Cx) (hax : 0 < ax)
    (hNx : 0 < Nx) (hRx : 0 < Rx)
    (eCplug : Cplug = Cx * exp ((-z) / (Qx * Cx / (ax * Nx * Rx)))) :
    Qx * deriv (fun z ↦ Cx * exp ((-z) / (Qx * Cx / (ax * Nx * Rx)))) z = (-ax) * Nx * Rx * Cplug / Cx := by
  subst eCplug
  have hder : HasDerivAt (fun z ↦ Cx * exp ((-z) / (Qx * Cx / (ax * Nx * Rx)))) _ z :=
    ((hasDerivAt_id' _).fun_neg.div_const (Qx * Cx / (ax * Nx * Rx))).exp.const_mul Cx
  rw [hder.deriv]
  field_simp

/-- At the inlet z = 0, the exponential plug-flow profile equals the O₂ density Cx of the feed. -/
theorem plug_flow_profile_equals_feed_at_inlet (Qx Cx ax Nx Rx : ℝ) (hQx : 0 < Qx) (hCx : 0 < Cx) (hax : 0 < ax) (hNx : 0 < Nx)
    (hRx : 0 < Rx) :
    Cx * exp ((-0) / (Qx * Cx / (ax * Nx * Rx))) = Cx := by
  norm_num

/-- The two characteristic roots of the balance with axial diffusion, mAx = (1 + √(1 + 4·lx/Lx))/(2·lx) and mBx = (1 − √(1 + 4·lx/Lx))/(2·lx), satisfy lx·(mAx + mBx) = 1. -/
theorem diffusion_length_times_sum_of_roots_eq_one (Lx lx mAx mBx : ℝ) (hLx : 0 < Lx) (hlx : 0 < lx)
    (emAx : mAx = (1 + √(1 + 4 * lx / Lx)) / (2 * lx))
    (emBx : mBx = (1 - √(1 + 4 * lx / Lx)) / (2 * lx)) :
    lx * (mAx + mBx) = 1 := by
  subst emBx emAx
  field_simp
  ring

/-- The short-boat approximation to C/Cx with axial diffusion, u(z) = 1 − (z + lx − lx·exp((z − ellx)/lx))/Lx, satisfies the entrance condition u − lx·du/dz = 1 at z = 0. -/
theorem short_boat_profile_satisfies_entrance_condition (Lx lx ellx : ℝ) (hLx : 0 < Lx) (hlx : 0 < lx) (hellx : 0 < ellx) :
    1 - (0 + lx - lx * exp ((0 - ellx) / lx)) / Lx - lx * deriv (fun z ↦ 1 - (z + lx - lx * exp ((z - ellx) / lx)) / Lx) 0 = 1 := by
  have hder : HasDerivAt (fun z ↦ 1 - (z + lx - lx * exp ((z - ellx) / lx)) / Lx) _ 0 :=
    ((((hasDerivAt_id' _).add_const lx).fun_sub ((((hasDerivAt_id' _).sub_const ellx).div_const lx).exp.const_mul lx)).div_const Lx).const_sub 1
  rw [hder.deriv]
  field_simp
  ring

/-- For z > 0, the short-boat approximation u(z) = 1 − (z + lx − lx·exp((z − ellx)/lx))/Lx to C/Cx has the slope du/dz = −(1 − exp((z − ellx)/lx))/Lx. -/
theorem short_boat_profile_slope (z Lx lx ellx : ℝ) (hz : 0 < z) (hLx : 0 < Lx) (hlx : 0 < lx) (hellx : 0 < ellx) :
    deriv (fun z ↦ 1 - (z + lx - lx * exp ((z - ellx) / lx)) / Lx) z = (-(1 - exp ((z - ellx) / lx))) / Lx := by
  have hder : HasDerivAt (fun z ↦ 1 - (z + lx - lx * exp ((z - ellx) / lx)) / Lx) _ z :=
    ((((hasDerivAt_id' _).add_const lx).fun_sub ((((hasDerivAt_id' _).sub_const ellx).div_const lx).exp.const_mul lx)).div_const Lx).const_sub 1
  rw [hder.deriv]
  field_simp

end OxygenDepletionAlongABoatOf
